import Mathlib

/-!
# Collisions in a bath gas: Lennard-Jones deflection, ion–neutral barrier and exponential energy transfer

A molecule or ion collides classically with bath gas molecules, at distance r, impact parameter b and collision energy Et.

For the Lennard-Jones potential V(r) = 4ε[(σ/r)¹² − (σ/r)⁶] with turning point r₀: En = Et/ε, z = σ/r₀, w = (r₀/r)², Uz = V(r₀)/ε and Bz = b²/σ², fixed by the turning-point condition. Hw is an auxiliary polynomial.

An ion and a polarizable neutral attract through the induced-dipole potential −Cc/r⁴, with Cc > 0.

In the exponential model of energy transfer, a collision changes the internal energy by Δ with probability density proportional to exp(Δ/a) for Δ < 0 and exp(−Δ/aup) for Δ > 0. The equilibrium weight of internal energy E is proportional to exp(−E/Th), with Th a constant energy.
-/

open Real

namespace CollisionsInABathGasLennard

/-- For nonzero En and z, with Bz = (En − Uz)/(En·z²), the radicand 1 − b²/r² − V(r)/Et of the Lennard-Jones deflection integral, written in reduced variables, equals (1 − w)·Hw/En. Here Hw = En + 4z¹²(w + w² + w³ + w⁴ + w⁵) − 4z⁶(w + w²). -/
theorem lennard_jones_deflection_radicand_factorises (z En w Uz Bz Hw : ℝ) (hne : En * z ^ 2 ≠ 0) (hne1 : En ≠ 0)
    (eUz : Uz = 4 * (z ^ 12 - z ^ 6)) (eBz : Bz = (En - Uz) / (En * z ^ 2))
    (eHw : Hw = En + 4 * z ^ 12 * (w + w ^ 2 + w ^ 3 + w ^ 4 + w ^ 5) - 4 * z ^ 6 * (w + w ^ 2)) :
    1 - Bz * z ^ 2 * w - 4 * (z ^ 12 * w ^ 6 - z ^ 6 * w ^ 3) / En = (1 - w) * Hw / En := by
  subst eHw eBz eUz
  grind

/-- For positive b, Et and Cc, the effective ion–neutral potential Et·b²/r² − Cc/r⁴ has zero derivative with respect to r at r = √(2Cc/(Et·b²)). -/
theorem ion_neutral_effective_potential_stationary_at_barrier_radius (b Et Cc : ℝ) (hb : 0 < b) (hEt : 0 < Et) (hCc : 0 < Cc) :
    deriv (fun r ↦ Et * b ^ 2 / r ^ 2 - Cc / r ^ 4) (√(2 * Cc / (Et * b ^ 2))) = 0 := by
  have hder : HasDerivAt (fun r ↦ Et * b ^ 2 / r ^ 2 - Cc / r ^ 4) _ (√(2 * Cc / (Et * b ^ 2))) :=
    ((hasDerivAt_const _ (Et * b ^ 2)).fun_div ((hasDerivAt_id' _).fun_pow 2) (by positivity)).fun_sub ((hasDerivAt_const _ Cc).fun_div ((hasDerivAt_id' _).fun_pow 4) (by positivity))
  rw [hder.deriv]
  grind

/-- For positive a and Th, the upward step parameter aup = a·Th/(a + Th) satisfies 1/aup = 1/a + 1/Th, the relation that detailed balance requires in the exponential model. -/
theorem upward_step_satisfies_detailed_balance_relation (a Th aup : ℝ) (ha : 0 < a) (hTh : 0 < Th) (eaup : aup = a * Th / (a + Th)) :
    1 / aup = 1 / a + 1 / Th := by
  subst eaup
  field_simp
  ring

end CollisionsInABathGasLennard
